import Mathlib

/-!
# Polarisation exchange at a level crossing in the integrated solid effect

An electron spin ½ is driven by microwaves and coupled to a nuclear spin ½, while the electron detuning is swept through a crossing where the electron's effective frequency equals the nuclear frequency. All frequencies are angular.

wa is the microwave nutation frequency, wc the size of the detuning at the crossing, wns the nuclear frequency, rr the size of the sweep rate of the detuning, and bb the coefficient of S_z I_x in H/ħ. The effective frequency at detuning w is √(w² + wa²), and slope is the size of its rate of change in time at the crossing. The exchange coupling there is V = bb·wa/(4·wns).

For four successive exchanges at times t₁ < t₂ < t₃ < t₄, counted from the crossing, y1 = t₂ − t₁, y2 = t₄ − t₃, x1 = t₁ and x2 = t₃ − y1, with x1 and x2 taken positive.
-/

open Real

namespace PolarisationExchangeAtALevelCrossing

/-- At the crossing, the exponent 2πV²/slope equals π·bb²·wa²/(8·wns·wc·rr). -/
theorem crossing_exponent_eq_of_sweep_rate (wa wc bb rr slope wns : ℝ) (hwa : 0 < wa) (hwc : 0 < wc) (hbb : 0 < bb) (hrr : 0 < rr)
    (hne : slope ≠ 0) (eslope : slope = rr * deriv (fun w ↦ √(w ^ 2 + wa ^ 2)) wc)
    (ewns : wns = √(wc ^ 2 + wa ^ 2)) :
    2 * π * (bb * wa / (4 * wns)) ^ 2 / slope = π * bb ^ 2 * wa ^ 2 / (8 * wns * wc * rr) := by
  subst ewns eslope
  have hder : HasDerivAt (fun w ↦ √(w ^ 2 + wa ^ 2)) _ wc :=
    (((hasDerivAt_id' _).fun_pow 2).add_const (wa ^ 2)).sqrt (by positivity)
  rw [hder.deriv]
  field_simp
  ring

/-- For two pairs of exchanges, the sum of the differences of squared times, t₂² − t₁² + t₄² − t₃², equals 2(x1·y1 + x2·y2) + (y1 + y2)². -/
theorem sum_sq_time_differences_two_exchange_pairs (x1 x2 y1 y2 : ℝ) (hx1 : 0 < x1) (hx2 : 0 < x2) (hy1 : 0 < y1) (hy2 : 0 < y2) :
    (x1 + y1) ^ 2 - x1 ^ 2 + (x2 + y1 + y2) ^ 2 - (x2 + y1) ^ 2 = 2 * (x1 * y1 + x2 * y2) + (y1 + y2) ^ 2 := by
  ring

end PolarisationExchangeAtALevelCrossing
